import Mathlib

/-!
# Exchange coupling and Kondo logarithm of a singly occupied level

A level with Nf degenerate flavours holds one electron and hybridises, with real amplitude V, with a flat band of half-width D and density of states ρ per flavour. The temperature is zero, and energies are measured from the Fermi level. The level energy is −ef, so ef > 0 is the cost of emptying the level; Ux > 0 is the cost of adding a second electron. Both are much larger than D. The hybridisation width is Dx = πρV².

Virtual emptying and virtual double occupation contribute g0 = ρV²/ef and g2 = ρV²/Ux to the dimensionless exchange coupling ρJ = g0 + g2. In leading logarithmic order, the running coupling diverges when the logarithm of the band reduction reaches 1/(Nf·ρJ). The second theorem concerns two flavours; there x = ln(D/w), for an energy w much smaller than D.
-/

open Real

namespace ExchangeCouplingAndKondoLogarithmOf

/-- For ρJ = (Dx/π)·(1/ef + 1/Ux), the logarithm 1/(Nf·ρJ) equals π·ef·Ux / (Nf·Dx·(ef + Ux)). -/
theorem kondo_logarithm_eq_in_level_energies (Nf ef Ux Dx : ℝ) (hNf : 0 < Nf) (hef : 0 < ef) (hUx : 0 < Ux) (hDx : 0 < Dx) :
    1 / (Nf * (Dx / π) * (1 / ef + 1 / Ux)) = π * ef * Ux / (Nf * Dx * (ef + Ux)) := by
  field_simp
  ring

/-- The exchange amplitude g0·(1 + 2·g0·x)·(1 + g2·x)² + g2·(1 + 2·g2·x)·(1 + g0·x)², with vertex corrections from the other charge state, has the derivative 2·(g0 + g2)² with respect to the logarithm x at x = 0. -/
theorem deriv_vertex_corrected_exchange_at_zero (g0 g2 : ℝ) (hg0 : 0 < g0) (hg2 : 0 < g2) :
    deriv (fun x ↦ g0 * (1 + 2 * g0 * x) * (1 + g2 * x) ^ 2 + g2 * (1 + 2 * g2 * x) * (1 + g0 * x) ^ 2) 0 = 2 * (g0 + g2) ^ 2 := by
  have hder : HasDerivAt (fun x ↦ g0 * (1 + 2 * g0 * x) * (1 + g2 * x) ^ 2 + g2 * (1 + 2 * g2 * x) * (1 + g0 * x) ^ 2) _ 0 :=
    (((((hasDerivAt_id' _).const_mul (2 * g0)).const_add 1).const_mul g0).fun_mul ((((hasDerivAt_id' _).const_mul g2).const_add 1).fun_pow 2)).fun_add (((((hasDerivAt_id' _).const_mul (2 * g2)).const_add 1).const_mul g2).fun_mul ((((hasDerivAt_id' _).const_mul g0).const_add 1).fun_pow 2))
  rw [hder.deriv]
  ring

end ExchangeCouplingAndKondoLogarithmOf
